import Mathlib

/-!
# Residual interference in neighbour-conditioned reading of a memory cell

Programming a neighbouring cell raises a memory cell's threshold by gs·X, where gs is the dimensionless coupling and the neighbour's swing X is uniform on [0, Ss]. The swing is read and assigned to one of n bins, each with its own read-voltage offset; the uncorrected shift is the residual.

With exact reading, each bin contributes to the residual variance a term proportional to its length cubed. Da is one bin's length and D = Ss/n the mean length.

With an independent reading error uniform on [−ds, ds], n ≥ 3 and ds ≤ Ss/n, equal bins with centred offsets leave the full residual width gs·(Ss/n + 2·ds). Bins whose true swings all span Λ = (Ss + 2(n − 1)·ds)/n, with Λ > 2·ds and offsets centred on these spans, leave gs·Λ. These widths are taken as given; all variables are positive reals.
-/

open Real

namespace ResidualInterferenceInNeighbourConditionedReading

/-- The cube of a bin length Da equals the cube of the mean length D, plus the term 3D²(Da − D) linear in the deviation, plus the remainder (Da − D)²(Da + 2D). -/
theorem bin_length_cubed_expansion_about_mean_length (D Da : ℝ) (hD : 0 < D) (hDa : 0 < Da) :
    Da ^ 3 = D ^ 3 + 3 * D ^ 2 * (Da - D) + (Da - D) ^ 2 * (Da + 2 * D) := by
  ring

/-- With a reading error of at most ds, the width expression for equal bins, gs·(Ss/n + 2·ds), exceeds that for bins of equal span, gs·(Ss + 2(n − 1)·ds)/n, by exactly 2·gs·ds/n. -/
theorem equal_bin_width_minus_equal_span_width (gs Ss ds n : ℝ) (hgs : 0 < gs) (hSs : 0 < Ss) (hds : 0 < ds) (hn : 0 < n) :
    gs * (Ss / n + 2 * ds) - gs * (Ss + 2 * (n - 1) * ds) / n = 2 * gs * ds / n := by
  field_simp
  ring

end ResidualInterferenceInNeighbourConditionedReading
